import Mathlib

/-!
# Deflection of an ion at a conductor–insulator corner

A conducting wall at zero potential meets an insulating floor at uniform potential D. Both are unbounded, there is no space charge, and the potential is static and bounded. At distance x from the wall and height y it is φ = (2D/π)·arctan(x/y), with field E = −∇φ.

An ion of charge +e starts straight down from height L with kinetic energy e·Us and moves nonrelativistically under this field alone. To first order in D/Us, its deflection towards the wall at height y is α = D/(2π·Us)·ln((x² + L²)/(x² + y²)), where x is its starting distance from the wall. The expressions for φ and α are taken as given.

If the floor potential instead rises as (2D/π)·arctan(x/a), with a a length, the potential at height z is (2D/π)·arctan(x/(z + a)). All variables are taken positive.
-/

open Real

namespace DeflectionOfAnIonAtA

/-- The potential (2D/π)·arctan(x/y) is zero on the wall x = 0 at every height y > 0. -/
theorem potential_vanishes_on_wall (y D : ℝ) (hy : 0 < y) (hD : 0 < D) :
    2 * D / π * arctan (0 / y) = 0 := by
  norm_num

/-- The horizontal field E_x = −∂φ/∂x equals −(2D/π)·y/(x² + y²). -/
theorem horizontal_field_component (x y D : ℝ) (hx : 0 < x) (hy : 0 < y) (hD : 0 < D) :
    -deriv (fun x ↦ 2 * D / π * arctan (x / y)) x = (-2) * D / π * y / (x ^ 2 + y ^ 2) := by
  have hder : HasDerivAt (fun x ↦ 2 * D / π * arctan (x / y)) _ x :=
    ((hasDerivAt_id' _).div_const y).arctan.const_mul (2 * D / π)
  rw [hder.deriv]
  field_simp
  ring

/-- The vertical field E_y = −∂φ/∂y equals (2D/π)·x/(x² + y²). -/
theorem vertical_field_component (x y D : ℝ) (hx : 0 < x) (hy : 0 < y) (hD : 0 < D) :
    -deriv (fun y ↦ 2 * D / π * arctan (x / y)) y = 2 * D / π * x / (x ^ 2 + y ^ 2) := by
  have hder : HasDerivAt (fun y ↦ 2 * D / π * arctan (x / y)) _ y :=
    ((hasDerivAt_const _ x).fun_div (hasDerivAt_id' _) (by positivity)).arctan.const_mul (2 * D / π)
  rw [hder.deriv]
  field_simp
  ring

/-- At the floor, y = 0, the expression for the first-order deflection α reduces to D/(2π·Us)·ln(1 + L²/x²). -/
theorem first_order_deflection_at_floor (x L D Us : ℝ) (hx : 0 < x) (hL : 0 < L) (hD : 0 < D) (hUs : 0 < Us)
    (hne : x ^ 2 + 0 ^ 2 ≠ 0) :
    D / (2 * π * Us) * log ((x ^ 2 + L ^ 2) / (x ^ 2 + 0 ^ 2)) = D / (2 * π * Us) * log (1 + L ^ 2 / x ^ 2) := by
  field_simp
  ring

/-- The first-order deflection satisfies −y·∂α/∂y = D/(π·Us)·y²/(x² + y²). -/
theorem neg_height_times_deflection_derivative (x y L D Us : ℝ) (hx : 0 < x) (hy : 0 < y) (hL : 0 < L) (hD : 0 < D) (hUs : 0 < Us) :
    (-y) * deriv (fun y ↦ D / (2 * π * Us) * log ((x ^ 2 + L ^ 2) / (x ^ 2 + y ^ 2))) y = D / (π * Us) * y ^ 2 / (x ^ 2 + y ^ 2) := by
  have hder : HasDerivAt (fun y ↦ D / (2 * π * Us) * log ((x ^ 2 + L ^ 2) / (x ^ 2 + y ^ 2))) _ y :=
    (((hasDerivAt_const _ (x ^ 2 + L ^ 2)).fun_div (((hasDerivAt_id' _).fun_pow 2).const_add (x ^ 2)) (by positivity)).log (by positivity)).const_mul (D / (2 * π * Us))
  rw [hder.deriv]
  field_simp
  ring

/-- The torque per unit charge about the corner, x·E_y − y·E_x, equals 2D/π at every point with x > 0 and y > 0. -/
theorem torque_per_charge_about_corner_is_constant (x y D : ℝ) (hx : 0 < x) (hy : 0 < y) (hD : 0 < D) :
    (-x) * deriv (fun y ↦ 2 * D / π * arctan (x / y)) y + y * deriv (fun x ↦ 2 * D / π * arctan (x / y)) x = 2 * D / π := by
  have hder1 : HasDerivAt (fun y ↦ 2 * D / π * arctan (x / y)) _ y :=
    ((hasDerivAt_const _ x).fun_div (hasDerivAt_id' _) (by positivity)).arctan.const_mul (2 * D / π)
  have hder2 : HasDerivAt (fun x ↦ 2 * D / π * arctan (x / y)) _ x :=
    ((hasDerivAt_id' _).div_const y).arctan.const_mul (2 * D / π)
  rw [hder1.deriv, hder2.deriv]
  field_simp
  ring

/-- For the smoothly rising floor potential, the factor arctan(x/(z + a)) in the potential at height z has the derivative (z + a)/(x² + (z + a)²) with respect to x. -/
theorem smooth_floor_arctan_factor_x_derivative (x z a : ℝ) (hx : 0 < x) (hz : 0 < z) (ha : 0 < a) :
    deriv (fun x ↦ arctan (x / (z + a))) x = (z + a) / (x ^ 2 + (z + a) ^ 2) := by
  have hder : HasDerivAt (fun x ↦ arctan (x / (z + a))) _ x :=
    ((hasDerivAt_id' _).div_const (z + a)).arctan
  rw [hder.deriv]
  field_simp
  ring

end DeflectionOfAnIonAtA
